import Mathlib

/-!
# Apparent voltage exponent of conductive anodic filament life

Two copper conductors a distance Ls apart in a glass-reinforced resin are held at constant voltage Vs. Failure takes two consecutive stages: interface debonding, lasting a voltage-independent time ts, then growth of a conductive anodic filament across the gap. An ohmic model gives the growth time Bs·Ls²/Vs, with constant coefficient Bs; this formula and its variants are taken as given. The life is the sum of both times. Its apparent voltage exponent is n = −Vs·d(ln life)/dVs. At the crossover voltage Vc = Bs·Ls²/ts both stages last equally long.

Three variants each change one premise: a series resistance, equal to that of a length ell of the electrolyte-filled channel; a constant interfacial voltage drop Vo; and failure at a current limit, reached when the remaining gap is ks·Vs, where ks = electrolyte conductivity × channel cross-section / current limit.
-/

open Real

namespace ApparentVoltageExponentOfConductiveAnodic

/-- For the life ts + Bs·Ls²/Vs, the apparent voltage exponent equals the fraction of the life spent in filament growth. -/
theorem voltage_exponent_eq_growth_fraction (Ls Vs Bs ts : ℝ) (hLs : 0 < Ls) (hVs : 0 < Vs) (hBs : 0 < Bs) (hts : 0 < ts) :
    (-Vs) * deriv (fun Vs ↦ log (ts + Bs * Ls ^ 2 / Vs)) Vs = Bs * Ls ^ 2 / Vs / (ts + Bs * Ls ^ 2 / Vs) := by
  have hder : HasDerivAt (fun Vs ↦ log (ts + Bs * Ls ^ 2 / Vs)) _ Vs :=
    (((hasDerivAt_const _ (Bs * Ls ^ 2)).fun_div (hasDerivAt_id' _) (by positivity)).const_add ts).log (by positivity)
  rw [hder.deriv]
  field_simp
  ring

/-- For the life written as ts·(1 + Vc/Vs), the apparent voltage exponent is 1/(1 + Vs/Vc). -/
theorem voltage_exponent_in_terms_of_crossover_voltage (Vs ts Vc : ℝ) (hVs : 0 < Vs) (hts : 0 < ts) (hVc : 0 < Vc) :
    (-Vs) * deriv (fun Vs ↦ log (ts * (1 + Vc / Vs))) Vs = 1 / (1 + Vs / Vc) := by
  have hder : HasDerivAt (fun Vs ↦ log (ts * (1 + Vc / Vs))) _ Vs :=
    ((((hasDerivAt_const _ Vc).fun_div (hasDerivAt_id' _) (by positivity)).const_add 1).const_mul ts).log (by positivity)
  rw [hder.deriv]
  field_simp
  ring

/-- The exponent n = 1/(1 + Vs/Vc) satisfies Vs·dn/dVs = −n·(1 − n). -/
theorem log_voltage_derivative_of_exponent (Vs Vc : ℝ) (hVs : 0 < Vs) (hVc : 0 < Vc) :
    Vs * deriv (fun Vs ↦ 1 / (1 + Vs / Vc)) Vs = (-(1 / (1 + Vs / Vc))) * (1 - 1 / (1 + Vs / Vc)) := by
  have hder : HasDerivAt (fun Vs ↦ 1 / (1 + Vs / Vc)) _ Vs :=
    (hasDerivAt_const _ 1).fun_div (((hasDerivAt_id' _).div_const Vc).const_add 1) (by positivity)
  rw [hder.deriv]
  field_simp
  ring

/-- The life T = ts + Bs·Ls²/Vs, as a function of debonding time and voltage, satisfies Euler's relation ts·∂T/∂ts − Vs·∂T/∂Vs = T. -/
theorem ohmic_life_satisfies_euler_relation (Ls Vs Bs ts : ℝ) (hLs : 0 < Ls) (hVs : 0 < Vs) (hBs : 0 < Bs) (hts : 0 < ts) :
    ts * deriv (fun ts ↦ ts + Bs * Ls ^ 2 / Vs) ts - Vs * deriv (fun Vs ↦ ts + Bs * Ls ^ 2 / Vs) Vs = ts + Bs * Ls ^ 2 / Vs := by
  have hder1 : HasDerivAt (fun ts ↦ ts + Bs * Ls ^ 2 / Vs) _ ts :=
    (hasDerivAt_id' _).add_const (Bs * Ls ^ 2 / Vs)
  have hder2 : HasDerivAt (fun Vs ↦ ts + Bs * Ls ^ 2 / Vs) _ Vs :=
    ((hasDerivAt_const _ (Bs * Ls ^ 2)).fun_div (hasDerivAt_id' _) (by positivity)).const_add ts
  rw [hder1.deriv, hder2.deriv]
  field_simp
  ring

/-- With a series resistance, where the growth time is Bs·(Ls² + 2·ell·Ls)/Vs, the apparent voltage exponent still equals the fraction of the life spent in growth. -/
theorem exponent_eq_growth_fraction_with_series_resistance (Ls Vs Bs ts ell : ℝ) (hLs : 0 < Ls) (hVs : 0 < Vs) (hBs : 0 < Bs) (hts : 0 < ts)
    (hell : 0 < ell) :
    (-Vs) * deriv (fun Vs ↦ log (ts + Bs * (Ls ^ 2 + 2 * ell * Ls) / Vs)) Vs = Bs * (Ls ^ 2 + 2 * ell * Ls) / Vs / (ts + Bs * (Ls ^ 2 + 2 * ell * Ls) / Vs) := by
  have hder : HasDerivAt (fun Vs ↦ log (ts + Bs * (Ls ^ 2 + 2 * ell * Ls) / Vs)) _ Vs :=
    (((hasDerivAt_const _ (Bs * (Ls ^ 2 + 2 * ell * Ls))).fun_div (hasDerivAt_id' _) (by positivity)).const_add ts).log (by positivity)
  rw [hder.deriv]
  field_simp
  ring

/-- With an interfacial drop Vo ≠ Vs, where the growth time is Bs·Ls²/(Vs − Vo), −Vs times the voltage derivative of the life equals the growth time multiplied by Vs/(Vs − Vo). -/
theorem life_voltage_sensitivity_with_interfacial_drop (Ls Vs Bs ts Vo : ℝ) (hLs : 0 < Ls) (hVs : 0 < Vs) (hBs : 0 < Bs) (hts : 0 < ts)
    (hVo : 0 < Vo) (hne : Vs - Vo ≠ 0) :
    (-Vs) * deriv (fun Vs ↦ ts + Bs * Ls ^ 2 / (Vs - Vo)) Vs = Bs * Ls ^ 2 / (Vs - Vo) * Vs / (Vs - Vo) := by
  have hder : HasDerivAt (fun Vs ↦ ts + Bs * Ls ^ 2 / (Vs - Vo)) _ Vs :=
    ((hasDerivAt_const _ (Bs * Ls ^ 2)).fun_div ((hasDerivAt_id' _).sub_const Vo) hne).const_add ts
  rw [hder.deriv]
  field_simp
  ring

/-- For the life ts + Bs·Ls²/(Vs − Vo) with an interfacial drop, the apparent voltage exponent equals 1 at the voltage Vs = Vo + √(Bs·Ls²·Vo/ts). -/
theorem voltage_of_unit_exponent_with_interfacial_drop (Ls Bs ts Vo : ℝ) (hLs : 0 < Ls) (hBs : 0 < Bs) (hts : 0 < ts) (hVo : 0 < Vo)
    (hne : ts + Bs * Ls ^ 2 / (Vo + √(Bs * Ls ^ 2 * Vo / ts) - Vo) ≠ 0)
    (hne1 : Vo + √(Bs * Ls ^ 2 * Vo / ts) - Vo ≠ 0) :
    (-(Vo + √(Bs * Ls ^ 2 * Vo / ts))) * deriv (fun Vs ↦ ts + Bs * Ls ^ 2 / (Vs - Vo)) (Vo + √(Bs * Ls ^ 2 * Vo / ts)) / (ts + Bs * Ls ^ 2 / (Vo + √(Bs * Ls ^ 2 * Vo / ts) - Vo)) = 1 := by
  have hder : HasDerivAt (fun Vs ↦ ts + Bs * Ls ^ 2 / (Vs - Vo)) _ (Vo + √(Bs * Ls ^ 2 * Vo / ts)) :=
    ((hasDerivAt_const _ (Bs * Ls ^ 2)).fun_div ((hasDerivAt_id' _).sub_const Vo) (by positivity)).const_add ts
  rw [hder.deriv]
  grind

/-- For failure at a current limit, where the growth time is Bs·(Ls² − (ks·Vs)²)/Vs, −Vs times the voltage derivative of the life equals Bs·(Ls² + (ks·Vs)²)/Vs. -/
theorem life_voltage_sensitivity_with_current_limit (Ls Vs Bs ts ks : ℝ) (hLs : 0 < Ls) (hVs : 0 < Vs) (hBs : 0 < Bs) (hts : 0 < ts)
    (hks : 0 < ks) :
    (-Vs) * deriv (fun Vs ↦ ts + Bs * (Ls ^ 2 - (ks * Vs) ^ 2) / Vs) Vs = Bs * (Ls ^ 2 + (ks * Vs) ^ 2) / Vs := by
  have hder : HasDerivAt (fun Vs ↦ ts + Bs * (Ls ^ 2 - (ks * Vs) ^ 2) / Vs) _ Vs :=
    ((((((hasDerivAt_id' _).const_mul ks).fun_pow 2).const_sub (Ls ^ 2)).const_mul Bs).fun_div (hasDerivAt_id' _) (by positivity)).const_add ts
  rw [hder.deriv]
  field_simp
  ring

end ApparentVoltageExponentOfConductiveAnodic
